import Mathlib

/-!
# X-ray form factors and energy integrals of one- and two-electron 1s shells

X-rays scatter elastically from one or two nonrelativistic electrons bound to a fixed point nucleus of charge number Z. Only the coupling quadratic in the vector potential is kept, in first order. The form factor is the electron density's Fourier transform.

Here hb is ħ, ee the elementary charge, ms the electron mass, ep ε₀, cl the speed of light, Vol the normalisation volume, om the photon angular frequency.

Elsewhere atomic units apply: k is the scattering vector's length; a, b are exponents of normalised 1s orbitals φ_a ∝ exp(−ar), φ_b; Fa is the form factor of φ_a²; Jab is the Coulomb energy between φ_a² and φ_b². The two-electron singlet trial functions are a product of identical orbitals and the open-shell function ∝ φ_a(1)φ_b(2) + φ_b(1)φ_a(2). Writing a = kap(1+d), b = kap(1−d) defines the mean exponent kap and relative splitting d; S2d is the squared orbital overlap S².
-/

open Real

namespace XRayFormFactorsAndEnergy

/-- The golden-rule product of the inverse photon flux, 2π/ħ, the squared matrix element without its polarisation and form factors, and the density of final photon states equals the square of the classical electron radius e²/(4πε₀mc²). -/
theorem golden_rule_prefactor_eq_electron_radius_sq (hb ee ms ep cl Vol om : ℝ) (hhb : 0 < hb) (hee : 0 < ee) (hms : 0 < ms) (hep : 0 < ep)
    (hcl : 0 < cl) (hVol : 0 < Vol) (hom : 0 < om) :
    Vol / cl * (2 * π / hb) * (ee ^ 2 / (2 * ms) * 2 * hb / (2 * ep * Vol * om)) ^ 2 * Vol * om ^ 2 / (8 * π ^ 3 * hb * cl ^ 3) = (ee ^ 2 / (4 * π * ep * ms * cl ^ 2)) ^ 2 := by
  field_simp
  ring

/-- With p = 2a, the prefactor p³/(2k) times the value 2pk/(p² + k²)² of the radial sine integral equals the 1s form factor Fa = [1 + (k/2a)²]⁻². -/
theorem one_s_form_factor_closed_form (k a Fa : ℝ) (hk : 0 < k) (ha : 0 < a) (eFa : Fa = 1 / (1 + (k / (2 * a)) ^ 2) ^ 2) :
    (2 * a) ^ 3 / (2 * k) * 2 * (2 * a) * k / ((2 * a) ^ 2 + k ^ 2) ^ 2 = Fa := by
  subst eFa
  field_simp

/-- The three terms b − ab³/(a + b)³ − b³/(a + b)² of the Coulomb energy between two 1s densities add up to Jab = ab(a² + 3ab + b²)/(a + b)³. -/
theorem coulomb_integral_terms_combine (a b Jab : ℝ) (ha : 0 < a) (hb : 0 < b)
    (eJab : Jab = a * b * (a ^ 2 + 3 * a * b + b ^ 2) / (a + b) ^ 3) :
    b - a * b ^ 3 / (a + b) ^ 3 - b ^ 3 / (a + b) ^ 2 = Jab := by
  subst eJab
  field_simp
  ring

/-- For equal exponents b = a, the expression for the Coulomb energy between two 1s densities reduces to 5a/8. -/
theorem coulomb_integral_equal_exponents (a : ℝ) (ha : 0 < a) :
    a * a * (a ^ 2 + 3 * a * a + a ^ 2) / (a + a) ^ 3 = 5 * a / 8 := by
  field_simp
  ring

/-- The energy ζ² − 2Zζ + 5ζ/8 of the product function with orbital exponent ζ takes the value −(Z − 5/16)² at the screened exponent ζ = Z − 5/16. -/
theorem product_energy_at_screened_exponent (Z : ℝ) (hZ : 0 < Z) :
    (Z - 5 / 16) ^ 2 - 2 * Z * (Z - 5 / 16) + 5 * (Z - 5 / 16) / 8 = -(Z - 5 / 16) ^ 2 := by
  ring

/-- The open-shell form factor is the sum of the 1s form factors with exponents a, b and (a + b)/2, weighted by 1, 1 and 2S² and divided by 1 + S², where S² = 64a³b³/(a + b)⁶. At zero scattering vector it equals 2, the number of electrons. -/
theorem open_shell_form_factor_forward_eq_two (a b : ℝ) (ha : 0 < a) (hb : 0 < b) (hne : (1 + (0 / (2 * a)) ^ 2) ^ 2 ≠ 0)
    (hne1 : (1 + (0 / (2 * b)) ^ 2) ^ 2 ≠ 0) (hne2 : (1 + (0 / (a + b)) ^ 2) ^ 2 ≠ 0) :
    (1 / (1 + (0 / (2 * a)) ^ 2) ^ 2 + 1 / (1 + (0 / (2 * b)) ^ 2) ^ 2 + 2 * (64 * a ^ 3 * b ^ 3 / (a + b) ^ 6) * (1 / (1 + (0 / (a + b)) ^ 2) ^ 2)) / (1 + 64 * a ^ 3 * b ^ 3 / (a + b) ^ 6) = 2 := by
  field_simp
  ring

/-- For equal exponents b = a, the open-shell form factor reduces to 2Fa, the form factor of the product function. -/
theorem open_shell_form_factor_equal_exponents (k a Fa : ℝ) (hk : 0 < k) (ha : 0 < a) (eFa : Fa = 1 / (1 + (k / (2 * a)) ^ 2) ^ 2) :
    (1 / (1 + (k / (2 * a)) ^ 2) ^ 2 + 1 / (1 + (k / (2 * a)) ^ 2) ^ 2 + 2 * (64 * a ^ 3 * a ^ 3 / (a + a) ^ 6) * (1 / (1 + (k / (a + a)) ^ 2) ^ 2)) / (1 + 64 * a ^ 3 * a ^ 3 / (a + a) ^ 6) = 2 * Fa := by
  subst eFa
  field_simp
  ring

/-- For a = kap(1 + d) and b = kap(1 − d), the squared overlap 64a³b³/(a + b)⁶ equals S2d = (1 − d²)³, independent of the mean exponent kap. -/
theorem squared_overlap_in_terms_of_splitting (kap d S2d : ℝ) (hkap : 0 < kap) (hd : 0 < d)
    (hne : (kap * (1 + d) + kap * (1 - d)) ^ 6 ≠ 0) (eS2d : S2d = (1 - d ^ 2) ^ 3) :
    64 * (kap * (1 + d)) ^ 3 * (kap * (1 - d)) ^ 3 / (kap * (1 + d) + kap * (1 - d)) ^ 6 = S2d := by
  subst eS2d
  field_simp
  ring

/-- For a = kap(1 + d) and b = kap(1 − d), the Coulomb energy expression ab(a² + 3ab + b²)/(a + b)³ equals kap(1 − d²)(5 − d²)/8. -/
theorem coulomb_integral_in_terms_of_splitting (kap d : ℝ) (hkap : 0 < kap) (hd : 0 < d) (hne : (kap * (1 + d) + kap * (1 - d)) ^ 3 ≠ 0) :
    kap * (1 + d) * (kap * (1 - d)) * ((kap * (1 + d)) ^ 2 + 3 * (kap * (1 + d)) * (kap * (1 - d)) + (kap * (1 - d)) ^ 2) / (kap * (1 + d) + kap * (1 - d)) ^ 3 = kap * (1 - d ^ 2) * (5 - d ^ 2) / 8 := by
  field_simp
  ring

end XRayFormFactorsAndEnergy
